import Mathlib

/-!
# Mixing angle of an exchange-polarised 3s orbital at weak and strong coupling

In a hydrogenic model atom of nuclear charge Z, an open 3p shell of spin S, all spins up, polarises the spin-up s orbitals through exchange. In units of Z² hartree they obey the operator f − lam·k, where f is the hydrogenic radial operator, k the scaled exchange operator, and lam = 2S/(3Z) the coupling. Truncating to the occupied 3s and empty 4s functions p₃ and p₄, the spin-up orbital is p₃ cos θ + p₄ sin θ, with mixing angle θ = ½ arctan(2·lam·b/(D + lam·d)).

Here b = k₃₄ is the off-diagonal exchange element, d = k₃₃ − k₄₄ the difference of the diagonal elements, and D = e₄ − e₃ the level spacing of f. All three are taken positive. The variable r = 1/lam is the inverse coupling, and thinv is θ expressed through r.
-/

open Real

namespace MixingAngleOfAnExchangePolarised

/-- The derivative of the mixing angle with respect to the coupling lam, at lam = 0, is b/D: the off-diagonal exchange element divided by the level spacing. -/
theorem mixing_angle_slope_at_zero_coupling (b d D : ℝ) (hb : 0 < b) (hd : 0 < d) (hD : 0 < D) (hne : D + 0 * d ≠ 0) :
    deriv (fun lam ↦ arctan (2 * lam * b / (D + lam * d)) / 2) 0 = b / D := by
  have hder : HasDerivAt (fun lam ↦ arctan (2 * lam * b / (D + lam * d)) / 2) _ 0 :=
    ((((hasDerivAt_id' _).const_mul 2).mul_const b).fun_div (((hasDerivAt_id' _).mul_const d).const_add D) (by positivity)).arctan.div_const 2
  rw [hder.deriv]
  field_simp
  ring

/-- For r > 0, the mixing angle at coupling lam = 1/r equals ½ arctan(2b/(d + D·r)). -/
theorem mixing_angle_in_terms_of_inverse_coupling (r b d D thinv : ℝ) (hr : 0 < r) (hb : 0 < b) (hd : 0 < d) (hD : 0 < D)
    (ethinv : thinv = arctan (2 * b / (d + D * r)) / 2) :
    arctan (2 * (1 / r) * b / (D + 1 / r * d)) / 2 = thinv := by
  subst ethinv
  field_simp
  ring

/-- The derivative of the mixing angle ½ arctan(2b/(d + D·r)) with respect to the inverse coupling r, at the strong-coupling point r = 0, is −b·D/(d² + 4b²). -/
theorem mixing_angle_slope_at_zero_inverse_coupling (b d D : ℝ) (hb : 0 < b) (hd : 0 < d) (hD : 0 < D) (hne : d + D * 0 ≠ 0) :
    deriv (fun r ↦ arctan (2 * b / (d + D * r)) / 2) 0 = (-b) * D / (d ^ 2 + 4 * b ^ 2) := by
  have hder : HasDerivAt (fun r ↦ arctan (2 * b / (d + D * r)) / 2) _ 0 :=
    ((hasDerivAt_const _ (2 * b)).fun_div (((hasDerivAt_id' _).const_mul D).const_add d) (by positivity)).arctan.div_const 2
  rw [hder.deriv]
  field_simp
  ring

end MixingAngleOfAnExchangePolarised
